import Mathlib

/-!
# Self and mutual thermal resistances of two identical chiplets, and temperature slopes in a cooled substrate strip

Two identical, isothermal chiplets sit mirror-symmetrically in a package, in steady state with linear heat conduction and cooling. Each has thermal conductance Ga to ambient, and a conductance Gb couples them; both are assumed positive. With only one chiplet powered, its temperature rise above ambient per unit power is the self resistance rself, and the other's rise per unit of that power is the mutual resistance rmut:

rself = (Ga + Gb)/(Ga·(Ga + 2·Gb)), rmut = Gb/(Ga·(Ga + 2·Gb)).

The substrate is modelled as a strip of conductivity k and thickness t, cooled underneath with heat transfer coefficient h. Its inverse decay length is mu = √(h/(k·t)). A strip section of length L starts at a chiplet's pad, and x is the distance from the pad's edge. The resistance formulas and the section's temperature profiles are taken as given.
-/

open Real

namespace SelfAndMutualThermalResistancesOf

/-- The ratio of the mutual resistance to the self resistance is Gb/(Ga + Gb). -/
theorem mutual_to_self_resistance_ratio (Ga Gb rmut rself : ℝ) (hGa : 0 < Ga) (hGb : 0 < Gb)
    (ermut : rmut = Gb / (Ga * (Ga + 2 * Gb)))
    (erself : rself = (Ga + Gb) / (Ga * (Ga + 2 * Gb))) :
    rmut / rself = Gb / (Ga + Gb) := by
  subst erself ermut
  field_simp

/-- At fixed conductance Ga to ambient, the derivative of the self resistance with respect to the coupling conductance Gb is −1/(Ga + 2·Gb)². -/
theorem deriv_self_resistance_wrt_coupling (Ga Gb : ℝ) (hGa : 0 < Ga) (hGb : 0 < Gb) :
    deriv (fun Gb ↦ (Ga + Gb) / (Ga * (Ga + 2 * Gb))) Gb = (-1) / (Ga + 2 * Gb) ^ 2 := by
  have hder : HasDerivAt (fun Gb ↦ (Ga + Gb) / (Ga * (Ga + 2 * Gb))) _ Gb :=
    ((hasDerivAt_id' _).const_add Ga).fun_div ((((hasDerivAt_id' _).const_mul 2).const_add Ga).const_mul Ga) (by positivity)
  rw [hder.deriv]
  field_simp
  ring

/-- At fixed conductance Ga to ambient, the derivative of the mutual resistance with respect to the coupling conductance Gb is 1/(Ga + 2·Gb)². -/
theorem deriv_mutual_resistance_wrt_coupling (Ga Gb : ℝ) (hGa : 0 < Ga) (hGb : 0 < Gb) :
    deriv (fun Gb ↦ Gb / (Ga * (Ga + 2 * Gb))) Gb = 1 / (Ga + 2 * Gb) ^ 2 := by
  have hder : HasDerivAt (fun Gb ↦ Gb / (Ga * (Ga + 2 * Gb))) _ Gb :=
    (hasDerivAt_id' _).fun_div ((((hasDerivAt_id' _).const_mul 2).const_add Ga).const_mul Ga) (by positivity)
  rw [hder.deriv]
  field_simp
  ring

/-- The conductance Ga of each chiplet to ambient is the reciprocal of the sum of the self and mutual resistances. -/
theorem ambient_conductance_from_resistances (Ga Gb rmut rself : ℝ) (hGa : 0 < Ga) (hGb : 0 < Gb)
    (ermut : rmut = Gb / (Ga * (Ga + 2 * Gb)))
    (erself : rself = (Ga + Gb) / (Ga * (Ga + 2 * Gb))) :
    1 / (rself + rmut) = Ga := by
  subst erself ermut
  field_simp
  ring

/-- The coupling conductance Gb equals rmut/(rself² − rmut²), provided this denominator is nonzero. -/
theorem coupling_conductance_from_resistances (Ga Gb rmut rself : ℝ) (hGa : 0 < Ga) (hGb : 0 < Gb) (hne : rself ^ 2 - rmut ^ 2 ≠ 0)
    (ermut : rmut = Gb / (Ga * (Ga + 2 * Gb)))
    (erself : rself = (Ga + Gb) / (Ga * (Ga + 2 * Gb))) :
    rmut / (rself ^ 2 - rmut ^ 2) = Gb := by
  subst erself ermut
  grind

/-- For a section with an insulated far end, the temperature rise relative to that of the pad, cosh(mu·(L − x))/cosh(mu·L), has derivative −mu·tanh(mu·L) with respect to x at the pad's edge, x = 0. -/
theorem slope_at_pad_with_insulated_end (L mu : ℝ) (hL : 0 < L) (hmu : 0 < mu) :
    -deriv (fun x ↦ cosh (mu * (L - x)) / cosh (mu * L)) 0 = mu * tanh (mu * L) := by
  have hder : HasDerivAt (fun x ↦ cosh (mu * (L - x)) / cosh (mu * L)) _ 0 :=
    (((hasDerivAt_id' _).const_sub L).const_mul mu).cosh.div_const (cosh (mu * L))
  rw [hder.deriv]
  simp only [Real.sinh_eq, Real.cosh_eq, Real.tanh_eq_sinh_div_cosh]
  field_simp
  ring

/-- For a section whose far end is held at ambient temperature, the temperature rise relative to that of the pad, sinh(mu·(L − x))/sinh(mu·L), has derivative −mu/tanh(mu·L) with respect to x at the pad's edge, x = 0. -/
theorem slope_at_pad_with_end_at_ambient (L mu : ℝ) (hL : 0 < L) (hmu : 0 < mu) :
    -deriv (fun x ↦ sinh (mu * (L - x)) / sinh (mu * L)) 0 = mu / tanh (mu * L) := by
  have hder : HasDerivAt (fun x ↦ sinh (mu * (L - x)) / sinh (mu * L)) _ 0 :=
    (((hasDerivAt_id' _).const_sub L).const_mul mu).sinh.div_const (sinh (mu * L))
  rw [hder.deriv]
  simp only [Real.sinh_eq, Real.cosh_eq, Real.tanh_eq_sinh_div_cosh]
  field_simp
  ring

end SelfAndMutualThermalResistancesOf
